import Mathlib

/-!
# Etching of a rippled germanium surface: etch rate and sensitivity to ripple amplitudes

Germanium etches at a rate limited by H₂O₂, which diffuses quasi-steadily (diffusivity Ds) across a stagnant film of thickness ds and reacts at the surface with first-order constant ks. Om is the solid volume removed per mole of reactant. A flat surface has concentration gradient Gs, surface concentration Ds·Gs/ks and etch rate vs = Om·Ds·Gs.

A shallow ripple am·cos(qs·xs), with amplitude am, wavenumber qs and lateral position xs, adds A·sinh(qs·(ds − z))·cos(qs·xs) to the concentration at height z above the mean surface. To first order, A = −ks·Gs·am/(Ds·qs·cosh(qs·ds) + ks·sinh(qs·ds)).

While a mean depth Hs is removed, the ripple decays exponentially from the initial amplitude ai to am. This defines the length L = Hs/log(ai/am), the depth etched per e-fold decay.
-/

open Real

namespace EtchingOfARippledGermaniumSurface

/-- The concentration at the film's outer edge z = ds, where the ripple term vanishes, multiplied by Om and divided by the total resistance ds/Ds + 1/ks, equals the flat-surface etch rate vs = Om·Ds·Gs. -/
theorem etch_rate_eq_film_edge_concentration_over_resistance (xs qs ds Ds ks Gs am Om vs : ℝ) (hxs : 0 < xs) (hqs : 0 < qs) (hds : 0 < ds)
    (hDs : 0 < Ds) (hks : 0 < ks) (hGs : 0 < Gs) (ham : 0 < am) (hOm : 0 < Om)
    (evs : vs = Om * Ds * Gs) :
    Om * (Ds * Gs / ks + Gs * ds + (-ks) * Gs * am / (Ds * qs * cosh (qs * ds) + ks * sinh (qs * ds)) * sinh (qs * (ds - ds)) * cos (qs * xs)) / (ds / Ds + 1 / ks) = vs := by
  subst evs
  simp only [Real.sinh_eq, Real.cosh_eq, Real.tanh_eq_sinh_div_cosh]
  field_simp
  ring

/-- For log(ai/am) ≠ 0, the final amplitude am times the derivative of L = Hs/log(ai/am) with respect to am equals L²/Hs. -/
theorem decay_length_sensitivity_to_final_amplitude (am Hs ai : ℝ) (ham : 0 < am) (hHs : 0 < Hs) (hai : 0 < ai) (hne : log (ai / am) ≠ 0) :
    am * deriv (fun am ↦ Hs / log (ai / am)) am = (Hs / log (ai / am)) ^ 2 / Hs := by
  have hder : HasDerivAt (fun am ↦ Hs / log (ai / am)) _ am :=
    (hasDerivAt_const _ Hs).fun_div (((hasDerivAt_const _ ai).fun_div (hasDerivAt_id' _) (by positivity)).log (by positivity)) hne
  rw [hder.deriv]
  field_simp
  ring

/-- For log(ai/am) ≠ 0, the initial amplitude ai times the derivative of L = Hs/log(ai/am) with respect to ai equals −L²/Hs. -/
theorem decay_length_sensitivity_to_initial_amplitude (am Hs ai : ℝ) (ham : 0 < am) (hHs : 0 < Hs) (hai : 0 < ai) (hne : log (ai / am) ≠ 0) :
    ai * deriv (fun ai ↦ Hs / log (ai / am)) ai = (-(Hs / log (ai / am)) ^ 2) / Hs := by
  have hder : HasDerivAt (fun ai ↦ Hs / log (ai / am)) _ ai :=
    (hasDerivAt_const _ Hs).fun_div (((hasDerivAt_id' _).div_const am).log (by positivity)) hne
  rw [hder.deriv]
  field_simp
  ring

end EtchingOfARippledGermaniumSurface
